import Mathlib

/-!
# Long-range correlation of dipoles in a polar fluid

An infinite, isotropic, classical fluid consists of identical rigid point dipoles of moment μ at temperature T. Its pair correlation contains the term h¹¹²(r)·(3(s₁·r̂)(s₂·r̂) − s₁·s₂), where s₁ and s₂ are the unit vectors of two dipoles and r̂ is the unit vector joining them. It is assumed that r³h¹¹²(r) is bounded and tends to a constant A at large distance r, and that all other components fall faster than r⁻³. A weak static field of wavevector k is applied. For k → 0 the polarisation is taken as ε₀(es − 1) times the total field.

The relative permittivity is es, the number density is rs, and ys = rs·μ²/(9ε₀k_BT). The dimensionless variable x is |k|·r, and j2x is the value at x of the spherical Bessel function j₂.
-/

open Real

namespace LongRangeCorrelationOfDipolesIn

/-- For x > 0, the derivative of −j₁(x)/x with respect to x is j₂(x)/x. Here j₁(x) = sin x/x² − cos x/x is the spherical Bessel function of order one. -/
theorem deriv_neg_j1_div_x_eq_j2_div_x (x j2x : ℝ) (hx : 0 < x) (ej2x : j2x = (3 / x ^ 3 - 1 / x) * sin x - 3 * cos x / x ^ 2) :
    deriv (fun x ↦ (-(sin x / x ^ 2 - cos x / x)) / x) x = j2x / x := by
  subst ej2x
  have hder : HasDerivAt (fun x ↦ (-(sin x / x ^ 2 - cos x / x)) / x) _ x :=
    (((hasDerivAt_id' _).sin.fun_div ((hasDerivAt_id' _).fun_pow 2) (by positivity)).fun_sub ((hasDerivAt_id' _).cos.fun_div (hasDerivAt_id' _) (by positivity))).fun_neg.fun_div (hasDerivAt_id' _) (by positivity)
  rw [hder.deriv]
  field_simp
  ring

/-- The value A = (es − 1)²/(4π·es·rs·ys) satisfies 3·ys·rs·(−4πA/3) = (es − 1)/es − (es − 1). The right-hand side is the polarisation per unit applied field along the wavevector minus that across it, divided by ε₀. -/
theorem tail_coefficient_satisfies_response_balance (es ys rs : ℝ) (hes : 0 < es) (hys : 0 < ys) (hrs : 0 < rs) :
    3 * ys * rs * ((-4) * π / 3) * ((es - 1) ^ 2 / (4 * π * es * rs * ys)) = (es - 1) / es - (es - 1) := by
  field_simp
  ring

end LongRangeCorrelationOfDipolesIn
